import Mathlib

/-!
# Escape of an electron from its parent ion: integrating factor and boundary values

A thermalized electron of charge −e diffuses around a fixed ion of charge +e in an unbounded uniform medium of relative permittivity εᵣ at temperature T. The pair is isolated, no field is applied, drift follows the Einstein relation, and every contact ends in recombination.

In the theorems, r is the electron's starting distance from the ion, b = e²/(4πε₀εᵣk_BT) is the distance at which the Coulomb energy has magnitude k_BT, a is the radius of the contact sphere, and Q is the radius of the outer sphere that counts as escape.

The probability φ(r) of reaching the outer sphere before the contact sphere obeys φ″ + (2/r − b/r²)φ′ = 0, with primes denoting derivatives in r, and φ(a) = 0, φ(Q) = 1. The integrating factor r²·exp(b/r) leads to the escape formula φ(r) = (exp(−b/r) − exp(−b/a))/(exp(−b/Q) − exp(−b/a)).
-/

open Real

namespace EscapeOfAnElectronFromIts

/-- For positive r and b, the derivative of the integrating factor r²·exp(b/r) with respect to r equals that factor times 2/r − b/r², the coefficient of φ′ in the escape equation. -/
theorem integrating_factor_derivative (r b : ℝ) (hr : 0 < r) (hb : 0 < b) :
    deriv (fun r ↦ r ^ 2 * exp (b / r)) r = r ^ 2 * exp (b / r) * (2 / r - b / r ^ 2) := by
  have hder : HasDerivAt (fun r ↦ r ^ 2 * exp (b / r)) _ r :=
    ((hasDerivAt_id' _).fun_pow 2).fun_mul ((hasDerivAt_const _ b).fun_div (hasDerivAt_id' _) (by positivity)).exp
  rw [hder.deriv]
  field_simp
  ring

/-- The escape formula, with nonzero denominator, gives 0 for an electron starting on the contact sphere, r = a. -/
theorem escape_formula_eq_zero_at_contact_radius (a b Q : ℝ) (ha : 0 < a) (hb : 0 < b) (hQ : 0 < Q)
    (hne : exp ((-b) / Q) - exp ((-b) / a) ≠ 0) :
    (exp ((-b) / a) - exp ((-b) / a)) / (exp ((-b) / Q) - exp ((-b) / a)) = 0 := by
  ring

/-- The escape formula, with nonzero denominator, gives 1 for an electron starting on the outer sphere, r = Q. -/
theorem escape_formula_eq_one_at_outer_radius (a b Q : ℝ) (ha : 0 < a) (hb : 0 < b) (hQ : 0 < Q)
    (hne : exp ((-b) / Q) - exp ((-b) / a) ≠ 0) :
    (exp ((-b) / Q) - exp ((-b) / a)) / (exp ((-b) / Q) - exp ((-b) / a)) = 1 := by
  grind

end EscapeOfAnElectronFromIts
